import Mathlib

/-!
# Escape fraction of secondary electrons from a charged copper node

An electron beam charges a floating copper node to a positive voltage V. Secondary electrons leave with kinetic energy E, distributed with density 6w²E/(E + w)⁴, where w is the work function. A secondary escapes if E exceeds the barrier energy b = qV (q is the positive elementary charge); otherwise it returns. The escaping fraction is then F = w²(w + 3b)/(w + b)³, which the theorems take as given. Derivatives are with respect to b. The variable t = w/(w + E) rescales the emission energy and equals τ = w/(w + b) at the barrier. The ratio b/w is sv, and Fs is F expressed through sv. With a voltage-independent secondary yield and a detector collecting the same share of escaping electrons everywhere, 1 − Fs is the contrast: the relative signal loss compared with a grounded pad.
-/

open Real

namespace EscapeFractionOfSecondaryElectronsFrom

/-- For positive w and b, the derivative of the escaping fraction with respect to the barrier energy b is −6w²b/(w + b)⁴, minus the spectral density at E = b. -/
theorem escape_fraction_deriv_eq_neg_spectral_density (w b : ℝ) (hw : 0 < w) (hb : 0 < b) :
    deriv (fun b ↦ w ^ 2 * (w + 3 * b) / (w + b) ^ 3) b = (-6) * w ^ 2 * b / (w + b) ^ 4 := by
  have hder : HasDerivAt (fun b ↦ w ^ 2 * (w + 3 * b) / (w + b) ^ 3) _ b :=
    ((((hasDerivAt_id' _).const_mul 3).const_add w).const_mul (w ^ 2)).fun_div (((hasDerivAt_id' _).const_add w).fun_pow 3) (by positivity)
  rw [hder.deriv]
  field_simp
  ring

/-- For positive w and t, the unnormalised spectrum E/(E + w)⁴ at E = w(1 − t)/t, multiplied by the Jacobian factor w/t², equals t(1 − t)/w². -/
theorem spectrum_times_jacobian_in_rescaled_energy (w t : ℝ) (hw : 0 < w) (ht : 0 < t) (hne : (w * (1 - t) / t + w) ^ 4 ≠ 0) :
    w * (1 - t) / t / (w * (1 - t) / t + w) ^ 4 * w / t ^ 2 = t * (1 - t) / w ^ 2 := by
  field_simp
  ring

/-- For positive w and b, the cubic τ²(3 − 2τ) at τ = w/(w + b) equals the escaping fraction w²(w + 3b)/(w + b)³. -/
theorem cubic_in_rescaled_barrier_eq_escape_fraction (w b : ℝ) (hw : 0 < w) (hb : 0 < b) :
    (w / (w + b)) ^ 2 * (3 - 2 * (w / (w + b))) = w ^ 2 * (w + 3 * b) / (w + b) ^ 3 := by
  field_simp
  ring

/-- For positive w and b, the derivative of the escaping fraction with respect to the barrier energy b equals −(6/w)τ³(1 − τ), where τ = w/(w + b). -/
theorem escape_fraction_deriv_in_terms_of_rescaled_barrier (w b : ℝ) (hw : 0 < w) (hb : 0 < b) :
    deriv (fun b ↦ w ^ 2 * (w + 3 * b) / (w + b) ^ 3) b = (-6) / w * (w / (w + b)) ^ 3 * (1 - w / (w + b)) := by
  have hder : HasDerivAt (fun b ↦ w ^ 2 * (w + 3 * b) / (w + b) ^ 3) _ b :=
    ((((hasDerivAt_id' _).const_mul 3).const_add w).const_mul (w ^ 2)).fun_div (((hasDerivAt_id' _).const_add w).fun_pow 3) (by positivity)
  rw [hder.deriv]
  field_simp
  ring

/-- If the ratio sv of barrier energy to work function is positive and the escaping fraction is Fs = (1 + 3·sv)/(1 + sv)³, the contrast 1 − Fs equals sv²(3 + sv)/(1 + sv)³. -/
theorem contrast_in_terms_of_barrier_ratio (sv Fs : ℝ) (hsv : 0 < sv) (eFs : Fs = (1 + 3 * sv) / (1 + sv) ^ 3) :
    1 - Fs = sv ^ 2 * (3 + sv) / (1 + sv) ^ 3 := by
  subst eFs
  field_simp
  ring

end EscapeFractionOfSecondaryElectronsFrom
